import Mathlib

/-!
# Stochastic exchange energy in a bond model of alkanes: bond terms and operation counts

In auxiliary-field quantum Monte Carlo, the exchange energy of an alkane model with nn independent bonds is estimated from mm random sign vectors. Each bond has one electron per spin and two orbitals, with repulsion U within an orbital and V between them; rr = V/U. The trial determinant occupies the bonding orbital u₊, the walker u₊ + yy·u₋ (u₋ antibonding, yy real here). A bond's two Cholesky matrices have trial–walker elements f₁ = (√U/2)(1+rr+(1−rr)·yy) and f₂ = (√U/2)·√(1−rr²)·(1−yy). The exchange energy per bond is −(f₁²+f₂²); the off-diagonal element K₁₂ = −f₁f₂ sets the plain estimator's noise.

With M = 2·nn orbitals and X = 2·nn Cholesky matrices, all treated as dense, the multiply–add counts per walker and spin are taken as X·M·nn² (direct evaluation), mm·(X·M·nn + M·nn²) (plain estimator) and mm·(X·M·nn + 2·M·nn²) (estimator with the trial-state estimate subtracted).
-/

open Real

namespace StochasticExchangeEnergyInABond

/-- In (f₁² + f₂²)/U, which is minus the exchange energy per bond in units of U, the terms linear in the walker amplitude yy cancel, leaving (1 + rr + (1 − rr)·yy²)/2. -/
theorem bond_exchange_sum_of_squares (rr yy : ℝ) (hrr : 0 < rr) :
    ((1 + rr + (1 - rr) * yy) / 2) ^ 2 + (1 - rr ^ 2) * (1 - yy) ^ 2 / 4 = (1 + rr + (1 - rr) * yy ^ 2) / 2 := by
  ring

/-- The product of the walker-dependent factors of f₁ and f₂ expands to 1 + rr − 2·rr·yy − (1 − rr)·yy². This is the factor that multiplies −(U/4)·√(1 − rr²) in K₁₂. -/
theorem off_diagonal_element_factor_expansion (rr yy : ℝ) (hrr : 0 < rr) :
    (1 + rr + (1 - rr) * yy) * (1 - yy) = 1 + rr - 2 * rr * yy - (1 - rr) * yy ^ 2 := by
  ring

/-- The operation count of the direct evaluation divided by that of the plain estimator with mm sign vectors equals 2·nn/(3·mm). -/
theorem direct_to_plain_operation_ratio (nn mm : ℝ) (hnn : 0 < nn) (hmm : 0 < mm) :
    2 * nn * (2 * nn) * nn ^ 2 / (mm * (2 * nn * (2 * nn) * nn + 2 * nn * nn ^ 2)) = 2 * nn / (3 * mm) := by
  field_simp
  ring

/-- The operation count of the direct evaluation divided by that of the estimator with trial-state subtraction and mm sign vectors equals nn/(2·mm). -/
theorem direct_to_subtracted_operation_ratio (nn mm : ℝ) (hnn : 0 < nn) (hmm : 0 < mm) :
    2 * nn * (2 * nn) * nn ^ 2 / (mm * (2 * nn * (2 * nn) * nn + 2 * (2 * nn) * nn ^ 2)) = nn / (2 * mm) := by
  field_simp
  ring

end StochasticExchangeEnergyInABond
